import Mathlib

/-!
# Two-frequency capacitance of a Schottky diode with leakage and series resistance

A reverse-biased Schottky diode is modelled as a junction capacitance Cx in parallel with a leakage conductance Gx, this pair being in series with a resistance Rx. All three are positive and independent of frequency, the response is linear, and no other element is present. The symbols w, wa and wb are angular frequencies. Cy is the junction capacitance at a second bias, and u = 1/Cx².

Write g = Gx/(w·Cx), b = w·Rx·Cx and ρ = Rx·Gx. A meter reports the impedance Z as a parallel capacitance Cp and a dissipation factor D, defined by 1/Z = w·Cp·(D + j), with j² = −1. The theorems take as given the resulting expressions Cp = Cx/((1 + ρ)² + b²) and D = g(1 + ρ) + b, and the series capacitance S = Cp(1 + D²) = Cx + Gx²/(w²·Cx).
-/

open Real

namespace TwoFrequencyCapacitanceOfASchottky

/-- For readings at two different angular frequencies wa and wb with the same Cx, Gx and Rx, the difference of the two values of w²·Cp·(1 + D²), divided by wa² − wb², equals the junction capacitance Cx exactly. -/
theorem two_frequency_formula_recovers_junction_capacitance (wa Cx Gx Rx wb : ℝ) (hwa : 0 < wa) (hCx : 0 < Cx) (hGx : 0 < Gx) (hRx : 0 < Rx)
    (hwb : 0 < wb) (hne : wa ^ 2 - wb ^ 2 ≠ 0) :
    (wa ^ 2 * Cx / ((1 + Rx * Gx) ^ 2 + (wa * Rx * Cx) ^ 2) * (1 + (Gx * (1 + Rx * Gx) / (wa * Cx) + wa * Rx * Cx) ^ 2) - wb ^ 2 * Cx / ((1 + Rx * Gx) ^ 2 + (wb * Rx * Cx) ^ 2) * (1 + (Gx * (1 + Rx * Gx) / (wb * Cx) + wb * Rx * Cx) ^ 2)) / (wa ^ 2 - wb ^ 2) = Cx := by
  field_simp
  ring

/-- The dissipation factor D = g(1 + ρ) + b can also be written as g + b(1 + g²). -/
theorem dissipation_factor_in_terms_of_g_and_b (w Cx Gx Rx : ℝ) (hw : 0 < w) (hCx : 0 < Cx) (hGx : 0 < Gx) (hRx : 0 < Rx) :
    Gx / (w * Cx) * (1 + Rx * Gx) + w * Rx * Cx = Gx / (w * Cx) + w * Rx * Cx * (1 + (Gx / (w * Cx)) ^ 2) := by
  field_simp
  ring

/-- When the junction capacitance goes from Cx to Cy at fixed frequency and leakage conductance, the series capacitance changes by (Cy − Cx)(1 − g·g′), where g′ = Gx/(w·Cy). -/
theorem series_capacitance_change_between_two_biases (w Cx Cy Gx : ℝ) (hw : 0 < w) (hCx : 0 < Cx) (hCy : 0 < Cy) (hGx : 0 < Gx) :
    Cy + Gx ^ 2 / (w ^ 2 * Cy) - (Cx + Gx ^ 2 / (w ^ 2 * Cx)) = (Cy - Cx) * (1 - Gx / (w * Cx) * Gx / (w * Cy)) := by
  field_simp
  ring

/-- In terms of u = 1/Cx², the inverse square of the parallel capacitance is 1/Cp² = (1 + ρ)⁴·u + 2(1 + ρ)²·w²·Rx² + w⁴·Rx⁴/u. -/
theorem inverse_square_parallel_capacitance_expansion (w Gx Rx u : ℝ) (hw : 0 < w) (hGx : 0 < Gx) (hRx : 0 < Rx) (hu : 0 < u) :
    (((1 + Rx * Gx) ^ 2 + (w * Rx) ^ 2 / u) * √u) ^ 2 = (1 + Rx * Gx) ^ 4 * u + 2 * (1 + Rx * Gx) ^ 2 * w ^ 2 * Rx ^ 2 + w ^ 4 * Rx ^ 4 / u := by
  field_simp
  rw [Real.sq_sqrt (by positivity)]
  ring

/-- At fixed w, Gx and Rx, the derivative of 1/Cp² with respect to u = 1/Cx² is (1 + ρ)⁴ − b⁴, where b = w·Rx/√u. -/
theorem derivative_of_inverse_square_parallel_capacitance (w Gx Rx u : ℝ) (hw : 0 < w) (hGx : 0 < Gx) (hRx : 0 < Rx) (hu : 0 < u) :
    deriv (fun u ↦ (((1 + Rx * Gx) ^ 2 + (w * Rx) ^ 2 / u) * √u) ^ 2) u = (1 + Rx * Gx) ^ 4 - (w * Rx / √u) ^ 4 := by
  have hder : HasDerivAt (fun u ↦ (((1 + Rx * Gx) ^ 2 + (w * Rx) ^ 2 / u) * √u) ^ 2) _ u :=
    ((((hasDerivAt_const _ ((w * Rx) ^ 2)).fun_div (hasDerivAt_id' _) (by positivity)).const_add ((1 + Rx * Gx) ^ 2)).fun_mul ((hasDerivAt_id' _).sqrt (by positivity))).fun_pow 2
  rw [hder.deriv]
  grind

/-- At fixed w and Gx, the derivative of the series capacitance S with respect to the junction capacitance Cx is 1 − g². -/
theorem derivative_of_series_capacitance (w Cx Gx : ℝ) (hw : 0 < w) (hCx : 0 < Cx) (hGx : 0 < Gx) :
    deriv (fun Cx ↦ Cx + Gx ^ 2 / (w ^ 2 * Cx)) Cx = 1 - (Gx / (w * Cx)) ^ 2 := by
  have hder : HasDerivAt (fun Cx ↦ Cx + Gx ^ 2 / (w ^ 2 * Cx)) _ Cx :=
    (hasDerivAt_id' _).fun_add ((hasDerivAt_const _ (Gx ^ 2)).fun_div ((hasDerivAt_id' _).const_mul (w ^ 2)) (by positivity))
  rw [hder.deriv]
  field_simp
  ring

end TwoFrequencyCapacitanceOfASchottky
